import Mathlib

/-!
# Diffusion during a flash anneal: expansion of the Arrhenius factor about the temperature peak

A flash heats doped germanium from a preheat temperature T₀ to a peak Tp, following T = T₀ + ΔT·exp(−y). Here ΔT = Tp − T₀, y = 4 ln2·t²/w², t is the time from the peak, and w is the full width at half maximum of the rise. The dopant diffusivity is D₀·exp(−E/kT), with constant prefactor D₀, activation energy E and Boltzmann's constant k.

The effective diffusion time at Tp is the time integral of exp(−βφ), where β = E/(kTp) and φ = Tp/T − 1. In the theorems, rq = ΔT/Tp is the relative rise and bq = β·rq, so φ = 1/(1 − rq·(1 − exp(−y))) − 1. The scaled time is u = t/τ, with τ² = w²/(8 ln2·bq), so y = u²/(2·bq). The expansion −βφ = −bq·[y + (rq − 1/2)·y² + O(y³)] is taken as given in the second theorem.
-/

open Real

namespace DiffusionDuringAFlashAnnealExpansion

/-- For a positive relative rise rq, the derivative of φ = Tp/T − 1 with respect to y at the temperature peak, y = 0, equals rq. -/
theorem phi_slope_in_y_at_peak_eq_relative_rise (rq : ℝ) (hrq : 0 < rq) (hne : 1 - rq * (1 - exp (-0)) ≠ 0) :
    deriv (fun y ↦ 1 / (1 - rq * (1 - exp (-y))) - 1) 0 = rq := by
  have hder : HasDerivAt (fun y ↦ 1 / (1 - rq * (1 - exp (-y))) - 1) _ 0 :=
    ((hasDerivAt_const _ 1).fun_div ((((hasDerivAt_id' _).fun_neg.exp.const_sub 1).const_mul rq).const_sub 1) (by positivity)).sub_const 1
  rw [hder.deriv]
  norm_num

/-- For positive bq and rq, substituting y = u²/(2·bq) turns the term −bq·(rq − 1/2)·y² of the exponent −βφ into (1 − 2·rq)·u⁴/(8·bq). -/
theorem exponent_y_squared_term_in_scaled_time (bq u rq : ℝ) (hbq : 0 < bq) (hrq : 0 < rq) :
    (-bq) * (rq - 1 / 2) * (u ^ 2 / (2 * bq)) ^ 2 = (1 - 2 * rq) * u ^ 4 / (8 * bq) := by
  field_simp
  ring

end DiffusionDuringAFlashAnnealExpansion
